import Mathlib

/-!
# Effective grain number and interface-layer permittivities in a two-phase gate dielectric

A gate dielectric of thickness d between plane ideal conductors consists of columnar grains. Each is independently tetragonal (relative permittivity ea) with probability q, and otherwise monoclinic (relative permittivity eb). The relative scatter of the gate capacitance is inversely proportional to the square root of the effective grain number. For three grains with areas a1, a2, a3 under the gate, Asum is the total area, amean = Asum/3 the mean area, and Ne3 = Asum²/(a1² + a2² + a3²) the effective grain number.

For a uniform interface layer of thickness d_L and relative permittivity ε_L beneath the film, lam = d_L/(ε_L·d). The grain walls are assumed to continue through this layer and pass no flux. Each column is then a separate series pair of capacitors, with effective permittivity 1/(1/ea + lam) or 1/(1/eb + lam), referred to thickness d.
-/

open Real

namespace EffectiveGrainNumberAndInterfaceLayer

/-- For three grains, the effective grain number equals 3/(1 + v²), where v² is the mean squared deviation of the areas from their mean, divided by the square of the mean area. -/
theorem three_grain_effective_number_from_area_spread (a1 a2 a3 Asum Ne3 amean : ℝ) (ha1 : 0 < a1) (ha2 : 0 < a2) (ha3 : 0 < a3)
    (hne : 1 + ((a1 - amean) ^ 2 + (a2 - amean) ^ 2 + (a3 - amean) ^ 2) / (3 * amean ^ 2) ≠ 0)
    (eAsum : Asum = a1 + a2 + a3) (eNe3 : Ne3 = Asum ^ 2 / (a1 ^ 2 + a2 ^ 2 + a3 ^ 2))
    (eamean : amean = Asum / 3) :
    Ne3 = 3 / (1 + ((a1 - amean) ^ 2 + (a2 - amean) ^ 2 + (a3 - amean) ^ 2) / (3 * amean ^ 2)) := by
  subst eamean eNe3 eAsum
  field_simp
  ring

/-- For three grains, the effective grain number equals the total area divided by the area-weighted mean grain area, in which each grain is weighted by its fraction of the total area. -/
theorem three_grain_effective_number_eq_total_area_div_weighted_mean_area (a1 a2 a3 Asum Ne3 : ℝ) (ha1 : 0 < a1) (ha2 : 0 < a2) (ha3 : 0 < a3)
    (eAsum : Asum = a1 + a2 + a3) (eNe3 : Ne3 = Asum ^ 2 / (a1 ^ 2 + a2 ^ 2 + a3 ^ 2)) :
    Ne3 = Asum / (a1 / Asum * a1 + a2 / Asum * a2 + a3 / Asum * a3) := by
  subst eNe3 eAsum
  field_simp

/-- In a column of permittivity ea in series with the interface layer, the fraction of the voltage across the layer, lam/(1/ea + lam), equals lam·ea/(1 + lam·ea). -/
theorem interface_layer_voltage_fraction (ea lam : ℝ) (hea : 0 < ea) (hlam : 0 < lam) :
    lam / (1 / ea + lam) = lam * ea / (1 + lam * ea) := by
  field_simp

/-- With the interface layer, the difference between the effective permittivities of the two phases equals the bare difference ea − eb divided by (1 + lam·ea)(1 + lam·eb). -/
theorem effective_permittivity_contrast_with_interface_layer (ea eb lam : ℝ) (hea : 0 < ea) (heb : 0 < eb) (hlam : 0 < lam) :
    1 / (1 / ea + lam) - 1 / (1 / eb + lam) = (ea - eb) / ((1 + lam * ea) * (1 + lam * eb)) := by
  field_simp
  ring

/-- With the interface layer, the mean of the two effective permittivities, weighted by q and 1 − q, equals (q·ea + (1 − q)·eb + lam·ea·eb)/((1 + lam·ea)(1 + lam·eb)). -/
theorem mean_effective_permittivity_with_interface_layer (ea eb lam q : ℝ) (hea : 0 < ea) (heb : 0 < eb) (hlam : 0 < lam) (hq : 0 < q) :
    q / (1 / ea + lam) + (1 - q) / (1 / eb + lam) = (q * ea + (1 - q) * eb + lam * ea * eb) / ((1 + lam * ea) * (1 + lam * eb)) := by
  field_simp
  ring

end EffectiveGrainNumberAndInterfaceLayer
